import Mathlib

/-!
# Momentum mass and Born scattering prefactor in a nonparabolic band

Carriers in a spherical, nonparabolic band scatter elastically from static centres. The rate is taken from Fermi's golden rule in the Born approximation, with final states of the same spin. The band obeys E(1 + αE) = ħ²k²/(2m*), where the energy E, measured from the band edge, is En, the nonparabolicity coefficient α is al, the band-edge effective mass m* is m, and the reduced Planck constant ħ is hb. All four are positive. The wave number at energy En is kE = √(2·m·En·(1 + al·En))/hb, and mp1 = m·(1 + 2·al·En) is the momentum mass, the ratio of ħk to the group velocity. Derivatives are taken with respect to the energy En.
-/

open Real

namespace MomentumMassAndBornScatteringPrefactor

/-- For the nonparabolic band, ħ²k·dk/dE equals m*(1 + 2αE), the momentum mass. -/
theorem hbar_sq_mul_k_mul_deriv_k_eq_momentum_mass (En al m hb kE mp1 : ℝ) (hEn : 0 < En) (hal : 0 < al) (hm : 0 < m) (hhb : 0 < hb)
    (ekE : kE = √(2 * m * En * (1 + al * En)) / hb) (emp1 : mp1 = m * (1 + 2 * al * En)) :
    hb ^ 2 * kE * deriv (fun En ↦ √(2 * m * En * (1 + al * En)) / hb) En = mp1 := by
  subst emp1 ekE
  have hder : HasDerivAt (fun En ↦ √(2 * m * En * (1 + al * En)) / hb) _ En :=
    ((((hasDerivAt_id' _).const_mul (2 * m)).fun_mul (((hasDerivAt_id' _).const_mul al).const_add 1)).sqrt (by positivity)).div_const hb
  rw [hder.deriv]
  field_simp
  ring

/-- The golden-rule factor 2π/ħ times the density of states per unit volume, energy and solid angle for one spin, (1/(2π)³)·d(k³/3)/dE, equals the group velocity ħk/mp1 times the Born cross-section prefactor (mp1/(2πħ²))². -/
theorem golden_rule_prefactor_eq_velocity_mul_born_prefactor (En al m hb kE mp1 : ℝ) (hEn : 0 < En) (hal : 0 < al) (hm : 0 < m) (hhb : 0 < hb)
    (ekE : kE = √(2 * m * En * (1 + al * En)) / hb) (emp1 : mp1 = m * (1 + 2 * al * En)) :
    2 * π / hb * deriv (fun En ↦ (√(2 * m * En * (1 + al * En)) / hb) ^ 3 / 3) En / (2 * π) ^ 3 = hb * kE / mp1 * (mp1 / (2 * π * hb ^ 2)) ^ 2 := by
  subst emp1 ekE
  have hder : HasDerivAt (fun En ↦ (√(2 * m * En * (1 + al * En)) / hb) ^ 3 / 3) _ En :=
    ((((((hasDerivAt_id' _).const_mul (2 * m)).fun_mul (((hasDerivAt_id' _).const_mul al).const_add 1)).sqrt (by positivity)).div_const hb).fun_pow 3).div_const 3
  rw [hder.deriv]
  grind

end MomentumMassAndBornScatteringPrefactor
